import Mathlib

/-!
# Mean subthreshold leakage of a NOR bit line with Gaussian thresholds

Unselected cells on a bit line of a NOR memory have their gates at 0 V and leak. A cell with threshold voltage V is taken to carry the current I₀·exp(−V/v), where I₀ is the current at which gate voltage equals threshold. Here v = nkT/q, with slope factor n, Boltzmann constant k, absolute temperature T and elementary charge q. I₀ and n are the same for all cells and independent of temperature. The thresholds are Gaussian with mean m and standard deviation s, and the exponential law is extended to all V. The mean leakage of N unselected cells is then L = N·I₀·exp(−m/v + s²/(2v²)). For a change of temperature at fixed m and s, x is the value of 1/v before the change and y the value after it.
-/

open Real

namespace MeanSubthresholdLeakageOfANor

/-- The sum of the Gaussian exponent of the threshold distribution and the exponent −V/v of the cell current equals a Gaussian exponent with the same s, centred on m − s²/v, plus the terms −m/v + s²/(2v²), which do not depend on V. -/
theorem current_weighted_threshold_exponent_complete_square (V m s v : ℝ) (hm : 0 < m) (hs : 0 < s) (hv : 0 < v) :
    (-(V - m) ^ 2) / (2 * s ^ 2) - V / v = (-(V - (m - s ^ 2 / v)) ^ 2) / (2 * s ^ 2) - m / v + s ^ 2 / (2 * v ^ 2) := by
  field_simp
  ring

/-- When 1/v goes from x to y at fixed m and s, the exponent in the mean leakage, −m/v + s²/(2v²), changes by −(y − x)·(m − s²(x + y)/2). -/
theorem log_mean_leakage_change_with_temperature (m s x y : ℝ) (hm : 0 < m) (hs : 0 < s) (hx : 0 < x) (hy : 0 < y) :
    (-m) * y + s ^ 2 * y ^ 2 / 2 - ((-m) * x + s ^ 2 * x ^ 2 / 2) = (-(y - x)) * (m - s ^ 2 * (x + y) / 2) := by
  ring

end MeanSubthresholdLeakageOfANor
